import Mathlib

/-!
# Fermi-liquid tail of the Kondo impurity entanglement entropy

A spin-½ impurity at x = 0 is Kondo-screened by one channel of electrons on 0 ≤ x ≤ RR; region A is 0 ≤ x ≤ rr. With ħ = k_B = 1, Tm is the temperature, v the spin velocity and xi = v/T₀ the Kondo length, where the low-temperature impurity susceptibility 1/(4T₀) defines T₀. The following is taken as given. For xi ≪ rr and Tm ≪ T₀, the leading irrelevant operator is −a times the spin energy density at the impurity, with the length a = π·xi/2. The fixed-point entanglement entropy of A in the spin sector (central charge 1, additive constants dropped) is S₀ = (1/6)·ln[(2·RR/π)·sin(π·rr/RR)] at zero temperature, and S₀ = (1/6)·ln[(v/(π·Tm))·sinh(2π·rr·Tm/v)] at positive temperature with infinite RR. The impurity entropy, the correction to S₀, is a·(∂/∂rr + ∂/∂RR)S₀ to first order in a.
-/

open Real

namespace FermiLiquidTailOfTheKondo

/-- At zero temperature, where sin(π·rr/RR) ≠ 0, the length a = π·xi/2 times the sum of the derivatives of the fixed-point entropy with respect to rr and RR equals (π·xi/(12·RR))·[1 + π·(1 − rr/RR)·cot(π·rr/RR)]. -/
theorem length_shift_of_zero_temperature_entropy (rr RR xi : ℝ) (hrr : 0 < rr) (hRR : 0 < RR) (hxi : 0 < xi) (hne : sin (π * rr / RR) ≠ 0) :
    π * xi / 2 * (deriv (fun rr ↦ log (2 * RR / π * sin (π * rr / RR)) / 6) rr + deriv (fun RR ↦ log (2 * RR / π * sin (π * rr / RR)) / 6) RR) = π * xi / (12 * RR) * (1 + π * (1 - rr / RR) * cos (π * rr / RR) / sin (π * rr / RR)) := by
  have hder1 : HasDerivAt (fun rr ↦ log (2 * RR / π * sin (π * rr / RR)) / 6) _ rr :=
    (((((hasDerivAt_id' _).const_mul π).div_const RR).sin.const_mul (2 * RR / π)).log (by positivity)).div_const 6
  have hder2 : HasDerivAt (fun RR ↦ log (2 * RR / π * sin (π * rr / RR)) / 6) _ RR :=
    (((((hasDerivAt_id' _).const_mul 2).div_const π).fun_mul ((hasDerivAt_const _ (π * rr)).fun_div (hasDerivAt_id' _) (by positivity)).sin).log (by positivity)).div_const 6
  rw [hder1.deriv, hder2.deriv]
  field_simp
  ring

/-- At positive temperature in the semi-infinite system, the length a = π·xi/2 times the derivative of the fixed-point entropy with respect to rr equals (π²·xi·Tm/(6v))·coth(2π·rr·Tm/v). -/
theorem length_shift_of_finite_temperature_entropy (rr xi v Tm : ℝ) (hrr : 0 < rr) (hxi : 0 < xi) (hv : 0 < v) (hTm : 0 < Tm) :
    π * xi / 2 * deriv (fun rr ↦ log (v / (π * Tm) * sinh (2 * π * rr * Tm / v)) / 6) rr = π ^ 2 * xi * Tm / (6 * v) * cosh (2 * π * rr * Tm / v) / sinh (2 * π * rr * Tm / v) := by
  have hder : HasDerivAt (fun rr ↦ log (v / (π * Tm) * sinh (2 * π * rr * Tm / v)) / 6) _ rr :=
    ((((((hasDerivAt_id' _).const_mul (2 * π)).mul_const Tm).div_const v).sinh.const_mul (v / (π * Tm))).log (by positivity)).div_const 6
  rw [hder.deriv]
  field_simp

/-- The length a = π·xi/2 times the thermal entropy per length π·Tm/(3v) equals π²·Tm/(6T₀), with the Kondo scale T₀ = v/xi. -/
theorem thermal_entropy_of_added_length (xi v Tm : ℝ) (hxi : 0 < xi) (hv : 0 < v) (hTm : 0 < Tm) :
    π * xi / 2 * π * Tm / (3 * v) = π ^ 2 * Tm / (6 * (v / xi)) := by
  field_simp
  ring

end FermiLiquidTailOfTheKondo
